import Mathlib

/-!
# Photodetachment cross section in the zero-range model

In a negative ion, one electron (mass ms, charge −ch) is bound to an inert core with binding energy hb²·kap²/(2·ms). The zero-range s-wave interaction imposes u′(0) = −kap·u(0), where u(r) is the reduced radial function at radius r. Linearly polarised light of field amplitude Fa and angular frequency om detaches the electron with wave number k; x = k/kap. The dipole approximation and Fermi's golden rule are assumed, and M is the matrix element of the coordinate along the polarisation. Units are SI: hb is ħ, ep the vacuum permittivity, cl the speed of light and al the fine-structure constant. In the Bessel identity, y is the function's argument. In the finite-range variant, an attractive delta shell of radius R binds the electron; there y = kap·R and s = kap·r.
-/

open Real

namespace PhotodetachmentCrossSectionInTheZero

/-- The decaying radial function exp(−kap·r) has slope −kap at the origin, as the zero-range boundary condition requires. -/
theorem bound_state_slope_at_origin (kap : ℝ) (hkap : 0 < kap) :
    deriv (fun r ↦ exp ((-kap) * r)) 0 = -kap := by
  have hder : HasDerivAt (fun r ↦ exp ((-kap) * r)) _ 0 :=
    ((hasDerivAt_id' _).const_mul (-kap)).exp
  rw [hder.deriv]
  norm_num

/-- For the kinetic energy E = hb²·k²/(2·ms), the density of final states per unit energy and solid angle, k²/((2π)³·dE/dk), equals ms·k/(8π³·hb²). -/
theorem free_electron_density_of_states (k hb ms : ℝ) (hk : 0 < k) (hhb : 0 < hb) (hms : 0 < ms)
    (hne : (2 * π) ^ 3 * deriv (fun k ↦ hb ^ 2 * k ^ 2 / (2 * ms)) k ≠ 0) :
    k ^ 2 / ((2 * π) ^ 3 * deriv (fun k ↦ hb ^ 2 * k ^ 2 / (2 * ms)) k) = ms * k / (8 * π ^ 3 * hb ^ 2) := by
  have hder : HasDerivAt (fun k ↦ hb ^ 2 * k ^ 2 / (2 * ms)) _ k :=
    (((hasDerivAt_id' _).fun_pow 2).const_mul (hb ^ 2)).div_const (2 * ms)
  rw [hder.deriv]
  field_simp
  ring

/-- The golden-rule prefactor (2π/hb)·(ch·Fa/2)², divided by the photon flux ep·cl·Fa²/(2·hb·om), equals 4π² times the fine-structure constant ch²/(4π·ep·hb·cl) times the photon energy hb·om. The field amplitude cancels. -/
theorem golden_rule_prefactor_over_photon_flux (hb ch ep cl om Fa : ℝ) (hhb : 0 < hb) (hch : 0 < ch) (hep : 0 < ep) (hcl : 0 < cl)
    (hom : 0 < om) (hFa : 0 < Fa) :
    2 * π / hb * (ch * Fa / 2) ^ 2 / (ep * cl * Fa ^ 2 / (2 * hb * om)) = 4 * π ^ 2 * (ch ^ 2 / (4 * π * ep * hb * cl)) * hb * om := by
  field_simp

/-- The coefficient of |M|² in the differential cross section, 4π²·al times the photon energy hb²·(kap² + k²)/(2·ms) times the density of states, simplifies to al·k·(kap² + k²)/(4π). -/
theorem differential_cross_section_prefactor (k kap al hb ms : ℝ) (hk : 0 < k) (hkap : 0 < kap) (hal : 0 < al) (hhb : 0 < hb)
    (hms : 0 < ms) :
    4 * π ^ 2 * al * (hb ^ 2 * (kap ^ 2 + k ^ 2) / (2 * ms)) * ms * k / (8 * π ^ 3 * hb ^ 2) = al * k * (kap ^ 2 + k ^ 2) / (4 * π) := by
  field_simp
  ring

/-- For y > 0, minus the derivative of the spherical Bessel function j₀(y) = (sin y)/y equals j₁(y) = (sin y)/y² − (cos y)/y. -/
theorem neg_deriv_spherical_bessel_j0_eq_j1 (y : ℝ) (hy : 0 < y) :
    -deriv (fun y ↦ sin y / y) y = sin y / y ^ 2 - cos y / y := by
  have hder : HasDerivAt (fun y ↦ sin y / y) _ y :=
    (hasDerivAt_id' _).sin.fun_div (hasDerivAt_id' _) (by positivity)
  rw [hder.deriv]
  field_simp
  ring

/-- With k = kap·x, the zero-range cross section (32π·al/3)·kap·k³/(kap² + k²)³ equals 4π·al/(3·kap²) times [2x/(1 + x²)]³. -/
theorem zero_range_cross_section_in_reduced_wave_number (x kap al : ℝ) (hx : 0 < x) (hkap : 0 < kap) (hal : 0 < al) :
    32 * π * al * kap * (kap * x) ^ 3 / (3 * (kap ^ 2 + (kap * x) ^ 2) ^ 3) = 4 * π * al / (3 * kap ^ 2) * (2 * x / (1 + x ^ 2)) ^ 3 := by
  field_simp
  ring

/-- For x > 0, the factor 2x/(1 + x²), whose cube gives the shape of the zero-range cross section, falls short of 1 by (1 − x)²/(1 + x²). -/
theorem one_sub_shape_factor_eq_square_ratio (x : ℝ) (hx : 0 < x) :
    1 - 2 * x / (1 + x ^ 2) = (1 - x) ^ 2 / (1 + x ^ 2) := by
  field_simp
  ring

/-- The oscillator strength per unit x, formed as ms/(2π²·al·hb²) times the zero-range cross section times dE/dx with E = hb²·kap²·x²/(2·ms), equals 16x⁴/(3π·(1 + x²)³). It does not depend on kap. -/
theorem oscillator_strength_per_reduced_wave_number (x kap al hb ms : ℝ) (hx : 0 < x) (hkap : 0 < kap) (hal : 0 < al) (hhb : 0 < hb)
    (hms : 0 < ms) :
    ms / (2 * π ^ 2 * al * hb ^ 2) * 4 * π * al / (3 * kap ^ 2) * (2 * x / (1 + x ^ 2)) ^ 3 * deriv (fun x ↦ hb ^ 2 * kap ^ 2 * x ^ 2 / (2 * ms)) x = 16 * x ^ 4 / (3 * π * (1 + x ^ 2) ^ 3) := by
  have hder : HasDerivAt (fun x ↦ hb ^ 2 * kap ^ 2 * x ^ 2 / (2 * ms)) _ x :=
    (((hasDerivAt_id' _).fun_pow 2).const_mul (hb ^ 2 * kap ^ 2)).div_const (2 * ms)
  rw [hder.deriv]
  field_simp
  ring

/-- Take the shell's bound-state function to be exp(−y)·sinh s/sinh y inside and exp(−s) outside. At the shell, s = y, the inner minus the outer derivative with respect to s, divided by the value exp(−y) there, equals 1 + coth y. -/
theorem delta_shell_slope_drop_eq_one_add_coth (y : ℝ) (hy : 0 < y) :
    (deriv (fun s ↦ exp (-y) * sinh s / sinh y) y - deriv (fun s ↦ exp (-s)) y) / exp (-y) = 1 + cosh y / sinh y := by
  have hder1 : HasDerivAt (fun s ↦ exp (-y) * sinh s / sinh y) _ y :=
    ((hasDerivAt_id' _).sinh.const_mul (exp (-y))).div_const (sinh y)
  have hder2 : HasDerivAt (fun s ↦ exp (-s)) _ y :=
    (hasDerivAt_id' _).fun_neg.exp
  rw [hder1.deriv, hder2.deriv]
  field_simp
  ring

end PhotodetachmentCrossSectionInTheZero
